import Mathlib

/-!
# Interface dipoles: potential step of a layer and response to a dipole's own image

Equal point dipoles stand normal to a plane on an infinite square lattice and respond linearly to the normal field. In vacuum, the layer's potential step is p₀/ε₀ times n / (1 + c·n^(3/2)), where p₀ is the moment of an isolated dipole and n the number of dipoles per area. The coefficient c is the polarisability volume times the lattice sum of (i² + j²)^(−3/2) over all integer pairs (i, j) ≠ (0, 0).

The second situation is a dipole at height d above the surface of an ideal conductor. Its polarisability volume is a, and pb is its moment without the field of its own image and without any additional field. El is 4πε₀ times an additional normal field at the dipole, here pointing outward like pb. The resulting moment is sol.
-/

open Real

namespace InterfaceDipolesPotentialStepOfA

/-- The derivative of the layer's potential step with respect to the density n, in units of p₀/ε₀, is (1 − x/2) / (1 + x)², where x = c·n^(3/2). -/
theorem deriv_potential_step_wrt_density (n c : ℝ) (hn : 0 < n) (hc : 0 < c) :
    deriv (fun n ↦ n / (1 + c * (√n) ^ 3)) n = (1 - c * (√n) ^ 3 / 2) / (1 + c * (√n) ^ 3) ^ 2 := by
  have hder : HasDerivAt (fun n ↦ n / (1 + c * (√n) ^ 3)) _ n :=
    (hasDerivAt_id' _).fun_div (((((hasDerivAt_id' _).sqrt (by positivity)).fun_pow 3).const_mul c).const_add 1) (by positivity)
  rw [hder.deriv]
  grind

/-- If a ≠ 4d³, the moment (pb + a·El) / (1 − a/(4d³)) satisfies the linear response equation: it equals pb plus the moments induced by the dipole's own image and by the additional field. -/
theorem moment_satisfies_response_with_own_image (d a pb El sol : ℝ) (hd : 0 < d) (ha : 0 < a) (hpb : 0 < pb) (hEl : 0 < El)
    (hne : 1 - a / (4 * d ^ 3) ≠ 0) (esol : sol = (pb + a * El) / (1 - a / (4 * d ^ 3))) :
    sol = pb + a * sol / (4 * d ^ 3) + a * El := by
  subst esol
  grind

end InterfaceDipolesPotentialStepOfA
